import Mathlib

/-!
# Algebraic identities for the Usadel solution at a superconductor–normal metal contact

A superconductor has a rigid, transparent contact with a semi-infinite diffusive normal metal without current or pair breaking. In the metal, the normal and anomalous Green functions obey the Usadel equation (ħD/2)(GF′ − FG′)′ = wF, with G² + F² = 1, diffusion constant D and energy w > 0. Primes denote derivatives with respect to the depth x, and k = √(2w/ħD).

The Riccati amplitude at depth x, called gs, gives G = (1 − gs²)/(1 + gs²). A series in exp(−kx) solves the equation and sums to gs = 2y/(1 − y²), where y = b·exp(−kx) and the amplitude b is fixed by the contact. The variable t belongs to the generating function of the summed weights in the recursion for the series coefficients. In the two inversion identities, b stands for any positive value of y. All variables are real.
-/

open Real

namespace AlgebraicIdentitiesForTheUsadelSolution

/-- For positive t ≠ 1, the expression (2(1 + t)² − 8t)/(1 − t)⁵ for the generating function of the summed recursion weights equals 2/(1 − t)³. -/
theorem recursion_weight_generating_function_simplifies (t : ℝ) (ht : 0 < t) (hne : (1 - t) ^ 5 ≠ 0) (hne1 : (1 - t) ^ 3 ≠ 0) :
    (2 * (1 + t) ^ 2 - 8 * t) / (1 - t) ^ 5 = 2 / (1 - t) ^ 3 := by
  grind

/-- For positive x, k and b, with y = b·exp(−kx) and y² ≠ 1, inserting the Riccati amplitude gs = 2y/(1 − y²) into G = (1 − gs²)/(1 + gs²) gives G = 1 − 8y²/(1 + y²)². -/
theorem normal_green_function_from_riccati_amplitude (x k b y gs : ℝ) (hx : 0 < x) (hk : 0 < k) (hb : 0 < b) (hne : 1 - y ^ 2 ≠ 0)
    (hne1 : 1 + gs ^ 2 ≠ 0) (ey : y = b * exp ((-k) * x)) (egs : gs = 2 * y / (1 - y ^ 2)) :
    (1 - gs ^ 2) / (1 + gs ^ 2) = 1 - 8 * y ^ 2 / (1 + y ^ 2) ^ 2 := by
  subst egs ey
  grind

/-- The expression G = 1 − 8y²/(1 + y²)² for the normal Green function takes the same value at y = −1/b as at y = b, for b > 0. -/
theorem normal_green_function_invariant_under_negative_inversion (b : ℝ) (hb : 0 < b) (hne : (1 + ((-1) / b) ^ 2) ^ 2 ≠ 0) :
    1 - 8 * ((-1) / b) ^ 2 / (1 + ((-1) / b) ^ 2) ^ 2 = 1 - 8 * b ^ 2 / (1 + b ^ 2) ^ 2 := by
  field_simp
  ring

/-- The expression F = 4y(1 − y²)/(1 + y²)² for the anomalous Green function takes the same value at y = −1/b as at y = b, for b > 0. -/
theorem anomalous_green_function_invariant_under_negative_inversion (b : ℝ) (hb : 0 < b) (hne : (1 + ((-1) / b) ^ 2) ^ 2 ≠ 0) :
    4 * ((-1) / b) * (1 - ((-1) / b) ^ 2) / (1 + ((-1) / b) ^ 2) ^ 2 = 4 * b * (1 - b ^ 2) / (1 + b ^ 2) ^ 2 := by
  field_simp
  ring

end AlgebraicIdentitiesForTheUsadelSolution
